import Mathlib

/-!
# Gate charge and surface density in undoped transistor bodies

A gate surrounds the undoped semiconductor body of a long-channel transistor. Only classical Boltzmann electrons carry charge, and the field entering the body is uniform along the perimeter. The potential u, relative to the electron quasi-Fermi potential and in units of the thermal voltage φ, obeys ∇²u = d·exp(u) in the cross-section. Here d = e·nᵢ/(ε·φ), with elementary charge e, intrinsic density nᵢ and permittivity ε.

In a planar layer, x is the depth below the surface and l the depth at which the density has fallen to a quarter of its surface value. A general section has area Aa, perimeter Pa and equivalent double-gate thickness Te; g is the outward slope of u at its perimeter. A cylinder has radius a and radial coordinate r; 8b is d·exp(u) on its axis, and sc = g·a/4 is its reduced charge.
-/

open Real

namespace GateChargeAndSurfaceDensityIn

/-- For the planar profile exp(u) = 2/(d·(x + l)²), the square of du/dx equals 2·d·exp(u) at every depth x > 0. -/
theorem planar_slope_sq_eq_two_mul_scaled_density (x d l : ℝ) (hx : 0 < x) (hd : 0 < d) (hl : 0 < l) :
    (deriv (fun x ↦ log (2 / (d * (x + l) ^ 2))) x) ^ 2 = 2 * d * (2 / (d * (x + l) ^ 2)) := by
  have hder : HasDerivAt (fun x ↦ log (2 / (d * (x + l) ^ 2))) _ x :=
    ((hasDerivAt_const _ 2).fun_div ((((hasDerivAt_id' _).add_const l).fun_pow 2).const_mul d) (by positivity)).log (by positivity)
  rw [hder.deriv]
  field_simp
  ring

/-- For a circular section of radius a, twice the area divided by the perimeter equals a. -/
theorem cylinder_equivalent_thickness_eq_radius (a : ℝ) (ha : 0 < a) :
    2 * (π * a ^ 2) / (2 * π * a) = a := by
  field_simp

/-- With Te = 2·Aa/Pa and reduced charge s = g·Te/4, the weak-inversion expression 8·s/Te² for d·exp(u) at the surface equals g·Pa/Aa. -/
theorem weak_inversion_scaled_density_eq_slope_mul_perimeter_div_area (g Pa Aa Te : ℝ) (hg : 0 < g) (hPa : 0 < Pa) (hAa : 0 < Aa) (eTe : Te = 2 * Aa / Pa) :
    8 * (g * Te / 4) / Te ^ 2 = g * Pa / Aa := by
  subst eTe
  field_simp
  ring

/-- With Te = 2·Aa/Pa and reduced charge s = g·Te/4, the strong-inversion expression 8·s²/Te² for d·exp(u) at the surface equals g²/2. -/
theorem strong_inversion_scaled_density_eq_half_slope_sq (g Pa Aa Te : ℝ) (hg : 0 < g) (hPa : 0 < Pa) (hAa : 0 < Aa) (eTe : Te = 2 * Aa / Pa) :
    8 * (g * Te / 4) ^ 2 / Te ^ 2 = g ^ 2 / 2 := by
  subst eTe
  field_simp
  ring

/-- For the cylinder profile d·exp(u) = 8·b/(1 − b·r²)², the derivative of ln(d·exp(u)) with respect to r at the surface r = a is (4/a)·sc, where sc = b·a²/(1 − b·a²). -/
theorem cylinder_surface_slope_eq_four_div_radius_mul_reduced_charge (b a sc : ℝ) (hb : 0 < b) (ha : 0 < a) (hne : 1 - b * a ^ 2 ≠ 0)
    (hne1 : (1 - b * a ^ 2) ^ 2 ≠ 0) (esc : sc = b * a ^ 2 / (1 - b * a ^ 2)) :
    deriv (fun r ↦ log (8 * b / (1 - b * r ^ 2) ^ 2)) a = 4 / a * sc := by
  subst esc
  have hder : HasDerivAt (fun r ↦ log (8 * b / (1 - b * r ^ 2) ^ 2)) _ a :=
    ((hasDerivAt_const _ (8 * b)).fun_div (((((hasDerivAt_id' _).fun_pow 2).const_mul b).const_sub 1).fun_pow 2) (by positivity)).log (by positivity)
  rw [hder.deriv]
  field_simp
  ring

end GateChargeAndSurfaceDensityIn
